import Mathlib

/-!
# Relations among the s, p, d and f potentials of an L² pseudopotential

One nonrelativistic electron moves around a spherical ion. In Hartree atomic units, the L² pseudopotential gives the Hamiltonian h = −½∇² + b(r)L²/(2r²) + V₀(r), where L² is the squared angular momentum and b, V₀ are real radial functions. Apart from the ordinary centrifugal barrier, the channel with angular momentum l (s, p, d, f for l = 0, 1, 2, 3) has the potential V_l = V₀ + b·l(l+1)/(2r²). The theorems take this formula as given and are algebraic identities at one distance r > 0 from the ion. There, v0 is the s potential V₀, v1 is a prescribed p potential, and v2 is a prescribed d potential. The coefficient b appears written out as r² times the p potential minus the s potential: r²(v1 − v0), or r²((2·v0 + v2)/3 − v0) in the last theorem.
-/

open Real

namespace RelationsAmongTheSPD

/-- With b = r²(v1 − v0), the potential of the p channel (l = 1) equals the prescribed value v1. -/
theorem p_channel_reproduces_prescribed_potential (r v0 v1 : ℝ) (hr : 0 < r) :
    v0 + r ^ 2 * (v1 - v0) * 1 * (1 + 1) / (2 * r ^ 2) = v1 := by
  field_simp
  ring

/-- With b = r²(v1 − v0), the d potential is displaced from the s potential three times as far as the p potential is: V₂ − v0 = 3(v1 − v0). -/
theorem d_offset_eq_three_times_p_offset (r v0 v1 : ℝ) (hr : 0 < r) :
    v0 + r ^ 2 * (v1 - v0) * 2 * (2 + 1) / (2 * r ^ 2) - v0 = 3 * (v1 - v0) := by
  field_simp
  ring

/-- With b = r²(v1 − v0), the f potential is displaced from the s potential twice as far as the d potential is: V₃ − v0 = 2(V₂ − v0). -/
theorem f_offset_eq_twice_d_offset (r v0 v1 : ℝ) (hr : 0 < r) :
    v0 + r ^ 2 * (v1 - v0) * 3 * (3 + 1) / (2 * r ^ 2) - v0 = 2 * (v0 + r ^ 2 * (v1 - v0) * 2 * (2 + 1) / (2 * r ^ 2) - v0) := by
  ring

/-- If b is fixed by choosing the p potential as (2·v0 + v2)/3, the potential of the d channel (l = 2) equals the prescribed value v2. -/
theorem weighted_mean_p_potential_reproduces_d_potential (r v0 v2 : ℝ) (hr : 0 < r) :
    v0 + r ^ 2 * ((2 * v0 + v2) / 3 - v0) * 2 * (2 + 1) / (2 * r ^ 2) = v2 := by
  field_simp
  ring

end RelationsAmongTheSPD
